import Mathlib

/-!
# Dilution of the isotope effect by trapping: an aminosilane on SiOH and SiOD

An aminosilane is trapped on identical, independent SiOH or SiOD sites as an adduct, which desorbs with rate constant bb or reacts irreversibly by proton transfer (rate constant kk) or deuteron transfer (kk/qq). Trapping and desorption are isotope-independent, pressure is constant, adducts are dilute, and there is no isotope exchange. The initial (plateau) rate is then the trapping rate times the reaction probability, which is kk/(bb + kk) on SiOH. Q is the initial rate on SiOH divided by that on SiOD, and zz = bb/kk is the escape odds on SiOH.

In the first two theorems qq is the intrinsic ratio k_H/k_D. In the last two, on incomplete deuteration, qq is instead Q, and xx is the fraction of sites still SiOH, so xx + (1 − xx)/qq is the mixed surface's initial rate relative to pure SiOH.
-/

open Real

namespace DilutionOfTheIsotopeEffectBy

/-- The adduct's reaction probability on SiOH divided by that on SiOD equals qq − (qq − 1)s, where qq is the intrinsic ratio and s = kk/(bb + kk) is the reaction probability on SiOH. -/
theorem reaction_probability_ratio_eq (bb kk qq : ℝ) (hbb : 0 < bb) (hkk : 0 < kk) (hqq : 0 < qq) :
    kk / (bb + kk) / (kk / qq / (bb + kk / qq)) = qq - (qq - 1) * kk / (bb + kk) := by
  field_simp
  ring

/-- The ratio of the reaction probabilities on SiOH and SiOD, minus one, equals the intrinsic excess qq − 1 times the escape probability on SiOH, (bb/kk)/(1 + bb/kk). -/
theorem observed_excess_eq_intrinsic_excess_mul_escape_probability (bb kk qq : ℝ) (hbb : 0 < bb) (hkk : 0 < kk) (hqq : 0 < qq) :
    kk / (bb + kk) / (kk / qq / (bb + kk / qq)) - 1 = (qq - 1) * (bb / kk) / (1 + bb / kk) := by
  field_simp
  ring

/-- For positive escape odds zz, the derivative of the logarithm of the escape probability zz/(1 + zz) with respect to zz, multiplied by zz, equals the reaction probability 1/(1 + zz). -/
theorem log_slope_of_escape_probability_eq_reaction_probability (zz : ℝ) (hzz : 0 < zz) :
    zz * deriv (fun zz ↦ log (zz / (1 + zz))) zz = 1 / (1 + zz) := by
  have hder : HasDerivAt (fun zz ↦ log (zz / (1 + zz))) _ zz :=
    ((hasDerivAt_id' _).fun_div ((hasDerivAt_id' _).const_add 1) (by positivity)).log (by positivity)
  rw [hder.deriv]
  field_simp
  ring

/-- With qq the ratio of initial rates on pure SiOH and pure SiOD, the rate on pure SiOH divided by that on a surface with SiOH fraction xx equals qq/(1 + xx(qq − 1)), provided the denominators are nonzero. -/
theorem rate_ratio_with_incomplete_deuteration (qq xx : ℝ) (hqq : 0 < qq) (hxx : 0 < xx) (hne : xx + (1 - xx) / qq ≠ 0)
    (hne1 : 1 + xx * (qq - 1) ≠ 0) :
    1 / (xx + (1 - xx) / qq) = qq / (1 + xx * (qq - 1)) := by
  grind

/-- The ratio of initial rates on pure SiOH and the mixed surface, minus one, equals (1 − w)(qq − 1), provided the denominators are nonzero. Here qq is the rate ratio at full deuteration and w = xx·qq/(1 + xx(qq − 1)) is the share of the mixed surface's rate carried by SiOH sites. -/
theorem fraction_of_excess_lost_eq_sioh_rate_share (qq xx : ℝ) (hqq : 0 < qq) (hxx : 0 < xx) (hne : xx + (1 - xx) / qq ≠ 0)
    (hne1 : 1 + xx * (qq - 1) ≠ 0) :
    1 / (xx + (1 - xx) / qq) - 1 = (1 - xx * qq / (1 + xx * (qq - 1))) * (qq - 1) := by
  grind

end DilutionOfTheIsotopeEffectBy
